import Mathlib

/-!
# Ligand carry-over in the mass balance of thermal atomic layer etching

An oxide film is etched in periodic two-step cycles. Step A converts oxide to fluoride; step B removes as much fluoride as A formed, but leaves ligands in fluorine sites, which A refills with fluorine.

Mo and Mf are the masses of one oxide and one fluoride formula unit; one oxide unit yields nus fluoride units. Per unit area, Ns oxide units, fs fluoride units and ss ligands are present before step A, which converts ns oxide units. mus is the ligand mass minus the fluorine atom mass.

gs = (nus·Mf − Mo)/Mo is the mass gain per converted oxide mass. Per unit area, ms = Mo·ns is the converted oxide mass, Ls = mus·ss the extra ligand mass, and hs the mass of gas adsorbed in A and released in B. xs is Ls/ms. As and Bs are the film mass changes per unit area in steps A and B.
-/

open Real

namespace LigandCarryOverInTheMass

/-- The derivative of the mass change ratio of step B to step A with respect to xs, taken at xs = 0, is −1/gs². -/
theorem deriv_step_ratio_at_zero_carry_over (gs : ℝ) (hgs : 0 < gs) (hne : gs - 0 ≠ 0) :
    deriv (fun xs ↦ (-(1 + gs - xs)) / (gs - xs)) 0 = (-1) / gs ^ 2 := by
  have hder : HasDerivAt (fun xs ↦ (-(1 + gs - xs)) / (gs - xs)) _ 0 :=
    ((hasDerivAt_id' _).const_sub (1 + gs)).fun_neg.fun_div ((hasDerivAt_id' _).const_sub gs) (by positivity)
  rw [hder.deriv]
  ring

/-- The mass change ratio of step B to step A with ligand carry-over, minus its ideal value −(1 + gs)/gs, equals −xs/(gs(gs − xs)). -/
theorem step_ratio_deviation_from_ideal (gs xs : ℝ) (hgs : 0 < gs) (hxs : 0 < xs) (hne : gs - xs ≠ 0) (hne1 : gs * (gs - xs) ≠ 0) :
    (-(1 + gs - xs)) / (gs - xs) + (1 + gs) / gs = (-xs) / (gs * (gs - xs)) := by
  field_simp
  ring

/-- The first-order correction to the step ratio falls short of the full correction by the fraction xs/gs of the latter. -/
theorem relative_shortfall_of_first_order_correction (gs xs : ℝ) (hgs : 0 < gs) (hxs : 0 < xs) (hne : xs / (gs * (gs - xs)) ≠ 0)
    (hne1 : gs * (gs - xs) ≠ 0) :
    1 - xs / gs ^ 2 / (xs / (gs * (gs - xs))) = xs / gs := by
  field_simp
  ring

/-- With both ligand carry-over and gas adsorbed in step A and released in step B, the combination −(1 + gs)·(mass change in A) − gs·(mass change in B) equals Ls − hs. -/
theorem mass_combination_eq_net_carry_over (gs ms Ls hs : ℝ) (hgs : 0 < gs) (hms : 0 < ms) (hLs : 0 < Ls) (hhs : 0 < hs) :
    (-(1 + gs)) * (gs * ms - Ls + hs) - gs * ((-(1 + gs)) * ms + Ls - hs) = Ls - hs := by
  ring

/-- The squared partial derivatives of −(1 + gs)·As − gs·Bs with respect to As and Bs add up to (1 + gs)² + gs². -/
theorem sum_sq_partial_derivs_of_mass_combination (gs As Bs : ℝ) (hgs : 0 < gs) :
    (deriv (fun As ↦ (-(1 + gs)) * As - gs * Bs) As) ^ 2 + (deriv (fun Bs ↦ (-(1 + gs)) * As - gs * Bs) Bs) ^ 2 = (1 + gs) ^ 2 + gs ^ 2 := by
  have hder1 : HasDerivAt (fun As ↦ (-(1 + gs)) * As - gs * Bs) _ As :=
    ((hasDerivAt_id' _).const_mul (-(1 + gs))).sub_const (gs * Bs)
  have hder2 : HasDerivAt (fun Bs ↦ (-(1 + gs)) * As - gs * Bs) _ Bs :=
    ((hasDerivAt_id' _).const_mul gs).const_sub ((-(1 + gs)) * As)
  rw [hder1.deriv, hder2.deriv]
  ring

end LigandCarryOverInTheMass
